import Mathlib

/-!
# Displacements in a five-mask square contact array

The features of a contact array sit on a square grid and are distributed over five masks. The feature in column i and row j goes on mask (i + 2j) mod 5. Two features are a columns and b rows apart, with a and b signed and counted in grid steps, so their squared distance is a² + b² in units of the squared pitch. They share a mask when a + 2b is a multiple of 5. The displacement (a, b) is decomposed along the perpendicular vectors (1, 2) and (2, −1), with the coefficients (a + 2b)/5 and (2a − b)/5. For two features on the same mask, both coefficients are integers. The theorems treat a and b as arbitrary real numbers.
-/

open Real

namespace DisplacementsInAFiveMaskSquare

/-- The column difference a is the coefficient along (1, 2) plus twice the coefficient along (2, −1). -/
theorem column_difference_from_coefficients (a b : ℝ) :
    (a + 2 * b) / 5 + 2 * (2 * a - b) / 5 = a := by
  ring

/-- The row difference b is twice the coefficient along (1, 2) minus the coefficient along (2, −1). -/
theorem row_difference_from_coefficients (a b : ℝ) :
    2 * (a + 2 * b) / 5 - (2 * a - b) / 5 = b := by
  ring

/-- The squared distance between two features, in units of the squared pitch, is five times the sum of the squares of the two coefficients. -/
theorem squared_distance_eq_five_mul_sum_sq_coefficients (a b : ℝ) :
    5 * (((a + 2 * b) / 5) ^ 2 + ((2 * a - b) / 5) ^ 2) = a ^ 2 + b ^ 2 := by
  ring

end DisplacementsInAFiveMaskSquare
